import Mathlib

/-!
# Lifetime of a gas destroyed only in the upper atmosphere

A gas is emitted at a constant rate into the lower of two well-mixed atmospheric boxes and is destroyed only in the upper one. Transfer and destruction are first order in the mass of the gas in the box concerned, with positive constants: ku for transfer from the lower to the upper box, kd for transfer from the upper to the lower box, and k for destruction in the upper box. Ts is the lifetime, defined as the total mass of the gas in both boxes in the steady state divided by the emission rate. The steady mass balances give Ts = 1/ku + (1/k)(1 + kd/ku). Deviations of the two masses from their steady values decay at rates r that satisfy r² − (ku + kd + k) r + ku k = 0.
-/

open Real

namespace LifetimeOfAGasDestroyedOnly

/-- The lifetime 1/ku + (1/k)(1 + kd/ku) equals the sum of the three rate constants divided by the product of the upward transfer constant and the destruction constant. -/
theorem lifetime_eq_sum_of_rates_div_product (ku kd k Ts : ℝ) (hku : 0 < ku) (hkd : 0 < kd) (hk : 0 < k)
    (eTs : Ts = 1 / ku + 1 / k * (1 + kd / ku)) :
    Ts = (ku + kd + k) / (ku * k) := by
  subst eTs
  field_simp
  ring

/-- At fixed transfer constants, the relative sensitivity of the lifetime to the destruction constant, d ln Ts/d ln k, is −(ku + kd)/(ku + kd + k). -/
theorem relative_sensitivity_of_lifetime_to_destruction_constant (ku kd k : ℝ) (hku : 0 < ku) (hkd : 0 < kd) (hk : 0 < k) :
    k * deriv (fun k ↦ log (1 / ku + 1 / k * (1 + kd / ku))) k = (-(ku + kd)) / (ku + kd + k) := by
  have hder : HasDerivAt (fun k ↦ log (1 / ku + 1 / k * (1 + kd / ku))) _ k :=
    ((((hasDerivAt_const _ 1).fun_div (hasDerivAt_id' _) (by positivity)).mul_const (1 + kd / ku)).const_add (1 / ku)).log (by positivity)
  rw [hder.deriv]
  field_simp
  ring

/-- The discriminant of the quadratic equation for the decay rates, (ku + kd + k)² − 4 ku k, equals (ku − k)² + kd² + 2 kd (ku + k). -/
theorem decay_rate_discriminant_eq (ku kd k : ℝ) (hku : 0 < ku) (hkd : 0 < kd) (hk : 0 < k) :
    (ku + kd + k) ^ 2 - 4 * ku * k = (ku - k) ^ 2 + kd ^ 2 + 2 * kd * (ku + k) := by
  ring

end LifetimeOfAGasDestroyedOnly
